import Mathlib

/-!
# Screening a silicon melt from carbon monoxide by an argon flow

CO-free argon flows at molar rate ns through a channel of length Ls and cross-section As, from a silicon melt (position xs = 0) to graphite parts (xs = Ls). The premises are steady plug flow of an ideal gas at uniform temperature Ts and pressure ps, Fickian diffusion of trace CO with diffusivity Ds, and no uptake or release of CO by melt or channel. Rs is the gas constant, cs = ps/(Rs·Ts) the total molar concentration, and us = ns/(cs·As) the gas velocity. The CO mole fraction y(xs) has the prescribed value yL at the graphite. The CO molar flux toward the graphite is cs·us·y − cs·Ds·dy/dxs, and the screening factor is y(0)/yL. The cold-gas velocity ns·Rs·T0s/(ps·As) is a mistaken estimate of us that omits the heating from room temperature T0s to Ts.
-/

open Real

namespace ScreeningASiliconMeltFromCarbon

/-- Gas at the channel concentration ps/(Rs·Ts), moving through the cross-section As at the cold-gas velocity, carries the molar flow ns·T0s/Ts, that is, the supplied flow times T0s/Ts. -/
theorem cold_gas_velocity_carries_flow_scaled_by_temperature_ratio (As ns Ts T0s ps Rs : ℝ) (hAs : 0 < As) (hns : 0 < ns) (hTs : 0 < Ts) (hT0s : 0 < T0s)
    (hps : 0 < ps) (hRs : 0 < Rs) :
    ps / (Rs * Ts) * (ns * Rs * T0s / (ps * As)) * As = ns * T0s / Ts := by
  field_simp

/-- For the profile y = yL·exp(−us·(Ls − xs)/Ds), convection and diffusion cancel: the CO molar flux cs·us·y − cs·Ds·dy/dxs is zero at every position xs > 0. -/
theorem exponential_profile_has_zero_co_flux (xs Ls us Ds cs yL : ℝ) (hxs : 0 < xs) (hLs : 0 < Ls) (hus : 0 < us) (hDs : 0 < Ds)
    (hcs : 0 < cs) (hyL : 0 < yL) :
    cs * us * yL * exp ((-us) * (Ls - xs) / Ds) - cs * Ds * deriv (fun xs ↦ yL * exp ((-us) * (Ls - xs) / Ds)) xs = 0 := by
  have hder : HasDerivAt (fun xs ↦ yL * exp ((-us) * (Ls - xs) / Ds)) _ xs :=
    ((((hasDerivAt_id' _).const_sub Ls).const_mul (-us)).div_const Ds).exp.const_mul yL
  rw [hder.deriv]
  field_simp
  ring

/-- Let y be the exponential profile with the cold-gas velocity in place of us. Its CO molar flux, evaluated with the actual total molar flux ns/As and the concentration ps/(Rs·Ts), equals (ns/As)·(1 − T0s/Ts)·y at every position xs > 0. -/
theorem co_flux_of_profile_with_cold_gas_velocity (xs Ls As ns Ts T0s ps Rs Ds yL : ℝ) (hxs : 0 < xs) (hLs : 0 < Ls) (hAs : 0 < As)
    (hns : 0 < ns) (hTs : 0 < Ts) (hT0s : 0 < T0s) (hps : 0 < ps) (hRs : 0 < Rs)
    (hDs : 0 < Ds) (hyL : 0 < yL) :
    ns / As * yL * exp ((-(ns * Rs * T0s / (ps * As))) * (Ls - xs) / Ds) - ps / (Rs * Ts) * Ds * deriv (fun xs ↦ yL * exp ((-(ns * Rs * T0s / (ps * As))) * (Ls - xs) / Ds)) xs = ns / As * (1 - T0s / Ts) * yL * exp ((-(ns * Rs * T0s / (ps * As))) * (Ls - xs) / Ds) := by
  have hder : HasDerivAt (fun xs ↦ yL * exp ((-(ns * Rs * T0s / (ps * As))) * (Ls - xs) / Ds)) _ xs :=
    ((((hasDerivAt_id' _).const_sub Ls).const_mul (-(ns * Rs * T0s / (ps * As)))).div_const Ds).exp.const_mul yL
  rw [hder.deriv]
  field_simp

/-- At fixed Ls, As, cs and Ds, the natural logarithm of the screening factor exp(−ns·Ls/(As·cs·Ds)) has the constant derivative −Ls/(As·cs·Ds) with respect to the argon molar flow ns. -/
theorem slope_of_log_screening_factor_in_molar_flow (Ls As ns Ds cs : ℝ) (hLs : 0 < Ls) (hAs : 0 < As) (hns : 0 < ns) (hDs : 0 < Ds)
    (hcs : 0 < cs) :
    deriv (fun ns ↦ log (exp ((-(ns / (cs * As))) * Ls / Ds))) ns = (-Ls) / (As * cs * Ds) := by
  have hder : HasDerivAt (fun ns ↦ log (exp ((-(ns / (cs * As))) * Ls / Ds))) _ ns :=
    ((((hasDerivAt_id' _).div_const (cs * As)).fun_neg.mul_const Ls).div_const Ds).exp.log (by positivity)
  rw [hder.deriv]
  field_simp

end ScreeningASiliconMeltFromCarbon
